import Mathlib

/-!
# Isotope mass effect in vacancy diffusion on the diamond lattice

Dilute tracer isotopes a and b diffuse in a diamond lattice by exchanging with dilute vacancies. Next to a vacancy, they jump into it at the rates wA and wB; a host atom does so at the rate wH, whether or not a tracer is nearby. All rates are positive.

The theorems are algebraic steps that take the following relations as given. After a jump of tracer a, let τ be the vacancy's mean residence time on the site just left minus that on another neighbouring site, before their next exchange. The lattice Green's function gives τ = g/(wH + (wA − wH)g) with g = 1/3. The mean cosine between successive jumps is c = −wA·τ, and the correlation factor is f = (1 + c)/(1 − c). A tracer's diffusion coefficient is its jump rate times its correlation factor times an isotope-independent constant.
-/

open Real

namespace IsotopeMassEffectInVacancyDiffusion

/-- With the Green's function difference g = 1/3, the residence time difference τ = g/(wH + (wA − wH)g), whose denominator is assumed nonzero, equals 1/(wA + 2wH). -/
theorem residence_time_difference_closed_form (wA wH : ℝ) (hwA : 0 < wA) (hwH : 0 < wH) (hne : wH + (wA - wH) / 3 ≠ 0) :
    1 / 3 / (wH + (wA - wH) / 3) = 1 / (wA + 2 * wH) := by
  grind

/-- For the mean cosine c = −wA/(wA + 2wH) between successive jumps, the correlation factor (1 + c)/(1 − c) of isotope a equals wH/(wA + wH). -/
theorem correlation_factor_from_mean_cosine (wA wH : ℝ) (hwA : 0 < wA) (hwH : 0 < wH) :
    (1 - wA / (wA + 2 * wH)) / (1 + wA / (wA + 2 * wH)) = wH / (wA + wH) := by
  field_simp
  ring

end IsotopeMassEffectInVacancyDiffusion
